import Mathlib

/-!
# Surface potential of a quartz plate on a ramped electrode in a plasma

A quartz plate lies on an electrode in a plasma, and positive ions charge its surface. The electrode potential falls linearly from E0 at time 0 and is E0 − S·t at time t, so S > 0 is the magnitude of its slope. The capacitance between electrode and quartz surface is c1, that of the sheath between surface and plasma is cs, and the plasma potential is Vp. The ion current ii is the whole conduction current onto the surface; ii, c1, cs and Vp are constant. The free charge on the surface is c1 times the surface potential relative to the electrode plus cs times the surface potential relative to the plasma. The surface potential starts at V0 and is considered in the form V0 + (ii − c1·S)·t/(c1 + cs).
-/

open Real

namespace SurfacePotentialOfAQuartzPlate

/-- With the surface potential V0 + (ii − c1·S)·t/(c1 + cs), the time derivative of the free charge on the quartz surface equals the ion current. -/
theorem deriv_surface_charge_eq_ion_current (c1 cs ii S t Vp V0 E0 : ℝ) (hc1 : 0 < c1) (hcs : 0 < cs) (hii : 0 < ii) (hS : 0 < S)
    (ht : 0 < t) :
    deriv (fun t ↦ c1 * (V0 + (ii - c1 * S) * t / (c1 + cs) - (E0 - S * t)) + cs * (V0 + (ii - c1 * S) * t / (c1 + cs) - Vp)) t = ii := by
  have hder : HasDerivAt (fun t ↦ c1 * (V0 + (ii - c1 * S) * t / (c1 + cs) - (E0 - S * t)) + cs * (V0 + (ii - c1 * S) * t / (c1 + cs) - Vp)) _ t :=
    ((((((hasDerivAt_id' _).const_mul (ii - c1 * S)).div_const (c1 + cs)).const_add V0).fun_sub (((hasDerivAt_id' _).const_mul S).const_sub E0)).const_mul c1).fun_add ((((((hasDerivAt_id' _).const_mul (ii - c1 * S)).div_const (c1 + cs)).const_add V0).sub_const Vp).const_mul cs)
  rw [hder.deriv]
  field_simp
  ring

/-- If the magnitude of the falling slope is ii/c1, the expression for the surface potential at time t equals the initial value V0. -/
theorem surface_potential_eq_initial_at_matched_ramp (c1 cs ii t V0 : ℝ) (hc1 : 0 < c1) (hcs : 0 < cs) (hii : 0 < ii) (ht : 0 < t) :
    V0 + (ii - c1 * (ii / c1)) * t / (c1 + cs) = V0 := by
  field_simp
  ring

end SurfacePotentialOfAQuartzPlate
